import Mathlib

/-!
# The dilute hard-sphere Fermi gas: steps of the expansion to second order in k_F·a

Spin-1/2 fermions of mass m, with equal spin populations, form a dilute normal gas at zero temperature. Their hard cores of diameter a are replaced by a contact interaction between opposite spins, treated to second order in g = 4πħ²a/m; hb is ħ.

A pair scatters from wave vectors with components k1, k2 along one axis to k3, k1 + k2 − k3. The energy denominator D is the initial minus the final kinetic energy. In the two cutoff theorems, k and q are the initial and final relative wave numbers, and Lam is the cutoff on q.

In the Landau function theorem, k is instead the Fermi wave number, and 2πw is the dimensionless sum of Fermi-sphere integrals in the second-order term of the spin-averaged Landau function f. In the energy theorem, kf is the Fermi wave number, and E_F = ħ²kf²/(2m).
-/

open Real

namespace TheDiluteHardSphereFermiGas

/-- With momentum conserved, the contribution of one axis to D, in units of ħ²/m, is the square of the initial relative component (k1 − k2)/2 minus the square of the final relative component. -/
theorem energy_denominator_in_relative_wave_numbers (k1 k2 k3 : ℝ) :
    (k1 ^ 2 + k2 ^ 2 - k3 ^ 2 - (k1 + k2 - k3) ^ 2) / 2 = ((k1 - k2) / 2) ^ 2 - ((k3 - (k1 + k2 - k3)) / 2) ^ 2 := by
  ring

/-- For positive k and q with k² ≠ q², the sum of the second-order term 1/(k² − q²) and the coupling counterterm 1/q², multiplied by the radial weight q², equals k²/(k² − q²). -/
theorem cutoff_integrand_simplifies (k q : ℝ) (hk : 0 < k) (hq : 0 < q) (hne : k ^ 2 - q ^ 2 ≠ 0) :
    q ^ 2 * (1 / (k ^ 2 - q ^ 2) + 1 / q ^ 2) = k ^ 2 / (k ^ 2 - q ^ 2) := by
  field_simp
  ring

/-- For positive k and Lam with Lam ≠ k, the derivative of (k/2)·ln|(Lam + k)/(Lam − k)| with respect to Lam is k²/(k² − Lam²), the cutoff integrand at q = Lam. -/
theorem cutoff_logarithm_derivative_eq_integrand (k Lam : ℝ) (hk : 0 < k) (hLam : 0 < Lam) (hne : Lam - k ≠ 0)
    (hne1 : k ^ 2 - Lam ^ 2 ≠ 0) :
    deriv (fun Lam ↦ k / 2 * log ((Lam + k) / (Lam - k))) Lam = k ^ 2 / (k ^ 2 - Lam ^ 2) := by
  have hder : HasDerivAt (fun Lam ↦ k / 2 * log ((Lam + k) / (Lam - k))) _ Lam :=
    ((((hasDerivAt_id' _).add_const k).fun_div ((hasDerivAt_id' _).sub_const k) hne).log (by positivity)).const_mul (k / 2)
  rw [hder.deriv]
  field_simp
  ring

/-- With momentum conserved, the contribution of one axis to D, in units of ħ²/m, factorizes as −(k1 − k3)(k2 − k3). -/
theorem energy_denominator_factorizes (k1 k2 k3 : ℝ) :
    (k1 ^ 2 + k2 ^ 2 - k3 ^ 2 - (k1 + k2 - k3) ^ 2) / 2 = (-(k1 - k3)) * (k2 - k3) := by
  ring

/-- Multiplying the expression f = g/2 + m·g²·k·2πw/(8π³ħ²) by the free density of states N₀ = mk/(π²ħ²) gives λ + λ²w, where λ = 2ka/π. All quantities, including w, are taken positive. -/
theorem landau_function_in_dimensionless_form (k a m hb w : ℝ) (hk : 0 < k) (ha : 0 < a) (hm : 0 < m) (hhb : 0 < hb) (hw : 0 < w) :
    m * k / (π ^ 2 * hb ^ 2) * (4 * π * hb ^ 2 * a / m / 2 + m * (4 * π * hb ^ 2 * a / m) ^ 2 * k * 2 * π * w / (8 * π ^ 3 * hb ^ 2)) = 2 * k * a / π + (2 * k * a / π) ^ 2 * w := by
  field_simp
  ring

/-- At total density n = kf³/(3π²), the first-order energy per particle gn/4 equals (3/5)·E_F times 10·kf·a/(9π). -/
theorem first_order_energy_per_particle_in_fermi_units (kf a m hb : ℝ) (hkf : 0 < kf) (ha : 0 < a) (hm : 0 < m) (hhb : 0 < hb) :
    4 * π * hb ^ 2 * a / m * (kf ^ 3 / (3 * π ^ 2)) / 4 = 3 / 5 * hb ^ 2 * kf ^ 2 / (2 * m) * 10 * kf * a / (9 * π) := by
  field_simp
  ring

end TheDiluteHardSphereFermiGas
